import Mathlib

/-!
# The Mulliken approximation and the differential overlap of two Löwdin orbitals

Two real, normalised orbitals a and b have overlap integral s and take the values fa and fb at a given point. The Mulliken approximation replaces their product ab by s(a² + b²)/2; the discarded residual is D = ab − s(a² + b²)/2. Löwdin orthogonalisation gives the orbitals us·a + vs·b and vs·a + us·b, with coefficients us = (1/√(1+s) + 1/√(1−s))/2 and vs = (1/√(1+s) − 1/√(1−s))/2.

In a model of the ethylene π orbitals, each orbital is a single pₓ Gaussian of exponent α centred on the z axis. The Coulomb integral between two such orbital densities a distance ℓ apart is, in atomic units, J(ℓ) = 2√(α/π) ∫₀¹ (1 − t² + 3t⁴/4) exp(−αℓ²t²) dt, where t is a dimensionless integration variable. This formula is taken as given. The theorems are pointwise algebraic identities.
-/

open Real

namespace TheMullikenApproximationAndTheDifferential

/-- For overlap s > 0, the Mulliken residual at a point equals the mean of a(b − s·a) and b(a − s·b). Each is the product of one orbital with what remains of the other after its projection on the first is removed. -/
theorem mulliken_residual_eq_mean_of_remainder_products (s fa fb : ℝ) (hs : 0 < s) :
    fa * fb - s * (fa ^ 2 + fb ^ 2) / 2 = (fa * (fb - s * fa) + fb * (fa - s * fb)) / 2 := by
  ring

/-- For overlap 0 < s < 1, the product of the two Löwdin orbitals at a point equals the Mulliken residual there divided by 1 − s². -/
theorem lowdin_product_eq_residual_div_one_sub_overlap_sq (s fa fb us vs : ℝ) (hs : 0 < s) (hne : √(1 - s) ≠ 0) (hne1 : 1 - s ^ 2 ≠ 0)
    (eus : us = (1 / √(1 + s) + 1 / √(1 - s)) / 2)
    (evs : vs = (1 / √(1 + s) - 1 / √(1 - s)) / 2) :
    (us * fa + vs * fb) * (vs * fa + us * fb) = (fa * fb - s * (fa ^ 2 + fb ^ 2) / 2) / (1 - s ^ 2) := by
  subst evs eus
  grind

/-- For t > 0, the polynomial 1 − t² + 3t⁴/4 in the Coulomb integral of the Gaussian model equals (1 − t²/2)² + t⁴/2. -/
theorem gaussian_coulomb_polynomial_eq_sum_of_squares (t : ℝ) (ht : 0 < t) :
    1 - t ^ 2 + 3 * t ^ 4 / 4 = (1 - t ^ 2 / 2) ^ 2 + t ^ 4 / 2 := by
  ring

end TheMullikenApproximationAndTheDifferential
